import Mathlib

/-!
# Width and level-spacing coefficients of a sech² quantum well

A carrier of effective mass m is bound in the semiconductor quantum well −V₀ sech²(x/w). In the theorems, L > 0 is the well index, defined by the strength g = 2mV₀w²/ħ² = L(L + 1).

The following results are taken as premises. The ground state's root-mean-square width σ obeys d ln σ = d ln w − κ d ln g, with κ = L(L + 1)S/[(2L + 1)T], where T = Σ 1/(L + j)² and S = Σ 1/(L + j)³ over j = 0, 1, 2, … These sums satisfy
1/L + 1/(2L²) < T < 1/L + 1/L²,
1/(2L²) + 1/(2L³) < S < 1/(2L²) + 1/L³.
For L > 1, the spacing Δ of the two lowest levels obeys d ln Δ = −d ln(mw²) + η d ln g, with η = 2L(L + 1)/(4L² − 1).
-/

open Real

namespace WidthAndLevelSpacingCoefficientsOf

/-- For L > 0, the expression for the width coefficient κ, with S replaced by its lower bound and T by its upper bound, equals (L + 1)/[2(2L + 1)]. -/
theorem width_coefficient_lower_bound_closed_form (L : ℝ) (hL : 0 < L) :
    L * (L + 1) / (2 * L + 1) * (1 / (2 * L ^ 2) + 1 / (2 * L ^ 3)) / (1 / L + 1 / L ^ 2) = (L + 1) / (2 * (2 * L + 1)) := by
  field_simp

/-- For L > 0, the expression for the width coefficient κ, with S replaced by its upper bound and T by its lower bound, equals (L + 1)(L + 2)/(2L + 1)². -/
theorem width_coefficient_upper_bound_closed_form (L : ℝ) (hL : 0 < L) :
    L * (L + 1) / (2 * L + 1) * (1 / (2 * L ^ 2) + 1 / L ^ 3) / (1 / L + 1 / (2 * L ^ 2)) = (L + 1) * (L + 2) / (2 * L + 1) ^ 2 := by
  field_simp

/-- For L > 0 with 4L² − 1 ≠ 0, the spacing coefficient η satisfies η − 1/2 = (4L + 1)/[2(4L² − 1)]. -/
theorem spacing_coefficient_minus_one_half (L : ℝ) (hL : 0 < L) (hne : 4 * L ^ 2 - 1 ≠ 0) (hne1 : 2 * (4 * L ^ 2 - 1) ≠ 0) :
    2 * L * (L + 1) / (4 * L ^ 2 - 1) - 1 / 2 = (4 * L + 1) / (2 * (4 * L ^ 2 - 1)) := by
  grind

/-- For L > 0 with 4L² − 1 ≠ 0, the spacing coefficient η satisfies 4/5 − η = 2(3L + 1)(L − 2)/[5(4L² − 1)]. -/
theorem four_fifths_minus_spacing_coefficient (L : ℝ) (hL : 0 < L) (hne : 4 * L ^ 2 - 1 ≠ 0) (hne1 : 5 * (4 * L ^ 2 - 1) ≠ 0) :
    4 / 5 - 2 * L * (L + 1) / (4 * L ^ 2 - 1) = 2 * (3 * L + 1) * (L - 2) / (5 * (4 * L ^ 2 - 1)) := by
  field_simp
  ring

end WidthAndLevelSpacingCoefficientsOf
